import Mathlib

/-!
# Liquid fraction and Darcy integrand in the mushy zone of a freezing solder

A solder strip freezes steadily, and liquid flows between the dendrites to feed shrinkage. In this mushy zone of length L, y = ξ/L is the scaled distance ξ from the terminal front (y = 0) towards the liquid pool (y = 1). Assume a constant temperature gradient, a straight liquidus, and one solute that neither enters the dendrites nor diffuses along the strip. The liquid volume fraction is then g = 1/(1 + As·(1 − y)), where As = (1 − gₑ)/gₑ > 0 is the solid-to-liquid volume ratio just ahead of the front and gₑ is the liquid fraction there. By Darcy's law the pressure gradient is proportional to g/K, with Kozeny–Carman permeability K = (d²/c_K)·g³/(1 − g)², where d is a dendrite length scale and c_K a constant. Both theorems take the profile g as given.
-/

open Real

namespace LiquidFractionAndDarcyIntegrandIn

/-- For y > 0 and a nonzero denominator, the derivative of the liquid fraction g = 1/(1 + As·(1 − y)) with respect to the scaled position y is As/(1 + As·(1 − y))². -/
theorem liquid_fraction_derivative (As y : ℝ) (hAs : 0 < As) (hy : 0 < y) (hne : 1 + As * (1 - y) ≠ 0)
    (hne1 : (1 + As * (1 - y)) ^ 2 ≠ 0) :
    deriv (fun y ↦ 1 / (1 + As * (1 - y))) y = As / (1 + As * (1 - y)) ^ 2 := by
  have hder : HasDerivAt (fun y ↦ 1 / (1 + As * (1 - y))) _ y :=
    (hasDerivAt_const _ 1).fun_div ((((hasDerivAt_id' _).const_sub 1).const_mul As).const_add 1) hne
  rw [hder.deriv]
  ring

/-- For the profile g = 1/(1 + As·(1 − y)), with y > 0 and a nonzero denominator, g·(1 − g)²/g³ equals As²·(1 − y)². This is the ratio g/K of liquid fraction to Kozeny–Carman permeability, in units of c_K/d². -/
theorem liquid_fraction_over_permeability_is_quadratic (As y : ℝ) (hAs : 0 < As) (hy : 0 < y) (hne : (1 / (1 + As * (1 - y))) ^ 3 ≠ 0)
    (hne1 : 1 + As * (1 - y) ≠ 0) :
    1 / (1 + As * (1 - y)) * (1 - 1 / (1 + As * (1 - y))) ^ 2 / (1 / (1 + As * (1 - y))) ^ 3 = As ^ 2 * (1 - y) ^ 2 := by
  field_simp
  ring

end LiquidFractionAndDarcyIntegrandIn
